import Mathlib

/-!
# Particle diffusion through a thermophoretic barrier above a wafer

Dilute tungsten particles without inertia are suspended in hydrogen of uniform density above an absorbing horizontal wafer. Their number density is steady and depends only on the height z above the wafer; r is the distance from the flow axis. The gas has axial velocity −be·z² (positive upward) and radial velocity be·r·z, with be > 0. The particles have a constant net upward drift velocity v relative to the gas and a constant diffusivity dd. The height at which the axial particle velocity v − be·z² vanishes is de = √(v/be), and q = (z − de)/de is the relative displacement from it. The deposition velocity is the particle flux into the wafer divided by the number density far above it. For v·de/dd ≫ 1 its leading form is √(be·de·dd/π)·exp(−2·v·de/(3·dd)).
-/

open Real

namespace ParticleDiffusionThroughAThermophoreticBarrier

/-- The gas flow with radial velocity be·r·z and axial velocity −be·z² has zero divergence away from the axis and above the wafer. -/
theorem gas_velocity_divergence_eq_zero (z r be : ℝ) (hz : 0 < z) (hr : 0 < r) (hbe : 0 < be) :
    deriv (fun r ↦ r * (be * r * z)) r / r + deriv (fun z ↦ (-be) * z ^ 2) z = 0 := by
  have hder1 : HasDerivAt (fun r ↦ r * (be * r * z)) _ r :=
    (hasDerivAt_id' _).fun_mul (((hasDerivAt_id' _).const_mul be).mul_const z)
  have hder2 : HasDerivAt (fun z ↦ (-be) * z ^ 2) _ z :=
    ((hasDerivAt_id' _).fun_pow 2).const_mul (-be)
  rw [hder1.deriv, hder2.deriv]
  field_simp
  ring

/-- The function exp(v·z/dd − be·z³/(3·dd)) satisfies the steady transport equation for the number density gradient: dd times its derivative with respect to z equals (v − be·z²) times the function. -/
theorem exponential_satisfies_density_gradient_equation (z be v dd : ℝ) (hz : 0 < z) (hbe : 0 < be) (hv : 0 < v) (hdd : 0 < dd) :
    dd * deriv (fun z ↦ exp (v * z / dd - be * z ^ 3 / (3 * dd))) z = (v - be * z ^ 2) * exp (v * z / dd - be * z ^ 3 / (3 * dd)) := by
  have hder : HasDerivAt (fun z ↦ exp (v * z / dd - be * z ^ 3 / (3 * dd))) _ z :=
    ((((hasDerivAt_id' _).const_mul v).div_const dd).fun_sub ((((hasDerivAt_id' _).fun_pow 3).const_mul be).div_const (3 * dd))).exp
  rw [hder.deriv]
  field_simp
  ring

/-- With v = be·de² and z = de·(1 + q), the expression v·z − be·z³/3, which is dd times the exponent of the density gradient, equals be·de³·(2/3 − q² − q³/3). -/
theorem exponent_about_stagnation_height (be de q : ℝ) (hbe : 0 < be) (hde : 0 < de) :
    be * de ^ 3 * (1 + q) - be * de ^ 3 * (1 + q) ^ 3 / 3 = be * de ^ 3 * (2 / 3 - q ^ 2 - q ^ 3 / 3) := by
  ring

/-- For the leading form of the deposition velocity, the derivative of its logarithm with respect to the logarithm of the diffusivity dd, at fixed v and be, is 1/2 + 2·v·√(v/be)/(3·dd). -/
theorem asymptotic_deposition_sensitivity_to_diffusivity (be v dd : ℝ) (hbe : 0 < be) (hv : 0 < v) (hdd : 0 < dd) :
    dd * deriv (fun dd ↦ log (be * √(v / be) * dd / π) / 2 - 2 * v * √(v / be) / (3 * dd)) dd = 1 / 2 + 2 * v * √(v / be) / (3 * dd) := by
  have hder : HasDerivAt (fun dd ↦ log (be * √(v / be) * dd / π) / 2 - 2 * v * √(v / be) / (3 * dd)) _ dd :=
    (((((hasDerivAt_id' _).const_mul (be * √(v / be))).div_const π).log (by positivity)).div_const 2).fun_sub ((hasDerivAt_const _ (2 * v * √(v / be))).fun_div ((hasDerivAt_id' _).const_mul 3) (by positivity))
  rw [hder.deriv]
  field_simp
  ring

end ParticleDiffusionThroughAThermophoreticBarrier
